import Mathlib

/-!
# Grain-boundary scattering in the Mayadas–Shatzkes model of film resistivity

Degenerate independent electrons (mass m, Fermi wave number k_F) in an isotropic parabolic band have bulk relaxation time τ and mean free path l. Grain boundaries are planes perpendicular to the electric field, with mean spacing D, each a potential S·δ(x − xᵢ). Their dimensionless strength is b = mS/(ħ²k_F). With u = |kₓ|/k_F the cosine of the angle of incidence, a plane reflects with probability b²/(u² + b²). The reflection coefficient R is defined by R/(1 − R) = 2b².

Successive reflections do not interfere, so two obstacles with reflection probabilities p1 and p2 transmit with probability T₁₂ = (1 − p1)(1 − p2)/(1 − p1·p2). Replacing the planes by a uniform medium that reverses kₓ and has the same transmission gives a direction-dependent relaxation time τ* with τ*/τ = u/(u + a), where a = (l/D)·R/(1 − R).
-/

open Real

namespace GrainBoundaryScatteringInTheMayadas

/-- For boundary strength b > 0, the reflection probability at direction cosine 1/√2, an angle of incidence of π/4, equals the reflection coefficient R = 2b²/(1 + 2b²). -/
theorem reflection_probability_at_45_degrees_eq_reflection_coefficient (b : ℝ) (hb : 0 < b) :
    b ^ 2 / ((1 / √2) ^ 2 + b ^ 2) = 2 * b ^ 2 / (1 + 2 * b ^ 2) := by
  field_simp
  rw [Real.sq_sqrt (by positivity)]
  ring

/-- For two obstacles with positive reflection probabilities p1 and p2, neither equal to 1, the pair's ratio of reflection to transmission, written as 1/T₁₂ − 1, equals the sum of the individual ratios p1/(1 − p1) and p2/(1 − p2). -/
theorem reflection_to_transmission_ratios_add (p1 p2 : ℝ) (hp1 : 0 < p1) (hp2 : 0 < p2) (hne : (1 - p1) * (1 - p2) ≠ 0)
    (hne1 : 1 - p1 ≠ 0) (hne2 : 1 - p2 ≠ 0) :
    (1 - p1 * p2) / ((1 - p1) * (1 - p2)) - 1 = p1 / (1 - p1) + p2 / (1 - p2) := by
  field_simp
  ring

/-- For a > 0 and direction cosine u > 0, the relaxation time ratio τ*/τ = u/(u + a) equals its first-order expansion in a, 1 − a/u, plus the exact remainder a²/(u(u + a)). -/
theorem relaxation_time_ratio_eq_first_order_plus_remainder (a u : ℝ) (ha : 0 < a) (hu : 0 < u) :
    u / (u + a) = 1 - a / u + a ^ 2 / (u * (u + a)) := by
  field_simp
  ring

end GrainBoundaryScatteringInTheMayadas
